import Mathlib

/-!
# Thickness at which a crystal front overtakes a growing amorphous film

A laterally uniform amorphous film grows on a substrate at rate Rs from time zero. After a delay ts, a planar crystal front leaves the substrate at speed vs. All three quantities are positive and constant within a run. Crystallisation leaves the thickness unchanged, and no crystal forms ahead of the front. The surface passes height z at time z/Rs, the front at time ts + z/vs. For vs > Rs the front overtakes the surface at the thickness h* = Rs·vs·ts/(vs − Rs) = ts/(1/Rs − 1/vs); otherwise it does not overtake during growth. With ρ = Rs/vs, the gain is G = 1/(1 − ρ). In a second run, the growth rate, front speed and delay are multiplied by the positive factors sa, sb and sc, respectively. The variable w is −ln ρ = ln(vs/Rs), so that ln G = −ln(1 − exp(−w)).
-/

open Real

namespace ThicknessAtWhichACrystalFront

/-- For vs ≠ Rs, the height h* = Rs·vs·ts/(vs − Rs) satisfies the meeting condition h*/Rs − h*/vs = ts: the growth time exceeds the front's travel time by exactly the delay. -/
theorem surface_and_front_pass_overtaking_thickness_together (Rs vs ts : ℝ) (hRs : 0 < Rs) (hvs : 0 < vs) (hts : 0 < ts) (hne : vs - Rs ≠ 0) :
    Rs * vs * ts / (vs - Rs) / Rs - Rs * vs * ts / (vs - Rs) / vs = ts := by
  field_simp

/-- The expression for h* in the second run, divided by that in the first, equals sc·sa·sb·(1 − ρ)/(sb − sa·ρ), provided the front speed differs from the growth rate in each run. -/
theorem overtaking_thickness_ratio_of_two_runs (Rs vs ts sa sb sc : ℝ) (hRs : 0 < Rs) (hvs : 0 < vs) (hts : 0 < ts) (hsa : 0 < sa)
    (hsb : 0 < sb) (hsc : 0 < sc) (hne : ts / (1 / Rs - 1 / vs) ≠ 0)
    (hne1 : 1 / (sa * Rs) - 1 / (sb * vs) ≠ 0) (hne2 : 1 / Rs - 1 / vs ≠ 0)
    (hne3 : sb - sa * Rs / vs ≠ 0) :
    sc * ts / (1 / (sa * Rs) - 1 / (sb * vs)) / (ts / (1 / Rs - 1 / vs)) = sc * sa * sb * (1 - Rs / vs) / (sb - sa * Rs / vs) := by
  field_simp

/-- For w > 0, minus the derivative of ln G = −ln(1 − exp(−w)) with respect to w equals 1/(1 − exp(−w)) − 1, which is G − 1. -/
theorem neg_deriv_log_gain_eq_gain_sub_one (w : ℝ) (hw : 0 < w) (hne : 1 - exp (-w) ≠ 0) :
    -deriv (fun w ↦ -log (1 - exp (-w))) w = 1 / (1 - exp (-w)) - 1 := by
  have hder : HasDerivAt (fun w ↦ -log (1 - exp (-w))) _ w :=
    (((hasDerivAt_id' _).fun_neg.exp.const_sub 1).log hne).fun_neg
  rw [hder.deriv]
  field_simp
  ring

/-- At fixed front speed and delay, with vs ≠ Rs, the logarithmic sensitivity of h* to the growth rate, (Rs/h*)·∂h*/∂Rs, equals the gain G. -/
theorem growth_rate_log_sensitivity_eq_gain (Rs vs ts : ℝ) (hRs : 0 < Rs) (hvs : 0 < vs) (hts : 0 < ts)
    (hne : Rs * vs * ts / (vs - Rs) ≠ 0) (hne1 : vs - Rs ≠ 0) (hne2 : 1 - Rs / vs ≠ 0) :
    Rs * deriv (fun Rs ↦ Rs * vs * ts / (vs - Rs)) Rs / (Rs * vs * ts / (vs - Rs)) = 1 / (1 - Rs / vs) := by
  have hder : HasDerivAt (fun Rs ↦ Rs * vs * ts / (vs - Rs)) _ Rs :=
    (((hasDerivAt_id' _).mul_const vs).mul_const ts).fun_div ((hasDerivAt_id' _).const_sub vs) hne1
  rw [hder.deriv]
  field_simp
  ring

/-- At fixed growth rate and delay, with vs ≠ Rs, the logarithmic sensitivity of h* to the front speed, (vs/h*)·∂h*/∂vs, equals −(G − 1). -/
theorem front_speed_log_sensitivity_eq_one_sub_gain (Rs vs ts : ℝ) (hRs : 0 < Rs) (hvs : 0 < vs) (hts : 0 < ts)
    (hne : Rs * vs * ts / (vs - Rs) ≠ 0) (hne1 : vs - Rs ≠ 0) (hne2 : 1 - Rs / vs ≠ 0) :
    vs * deriv (fun vs ↦ Rs * vs * ts / (vs - Rs)) vs / (Rs * vs * ts / (vs - Rs)) = -(1 / (1 - Rs / vs) - 1) := by
  have hder : HasDerivAt (fun vs ↦ Rs * vs * ts / (vs - Rs)) _ vs :=
    (((hasDerivAt_id' _).const_mul Rs).mul_const ts).fun_div ((hasDerivAt_id' _).sub_const Rs) hne1
  rw [hder.deriv]
  field_simp
  ring

end ThicknessAtWhichACrystalFront
